import Mathlib

/-!
# Effective emissivity and drift sensitivity of a wafer facing a reflecting plate

An opaque, grey, diffuse wafer of emissivity ep faces a cold, opaque plate of reflectivity Rr across a transparent gap. Both are unlimited parallel planes. One round trip multiplies the radiation by Rr·(1−ep), and Dd = 1−Rr·(1−ep). The steady radiation balance, taken as given, yields the effective emissivity ep/Dd (flux leaving the wafer) and the net emissivity (1−Rr)·ep/Dd (net heat flux), both relative to a black body at the wafer's temperature. The sensitivity S = (1−Rr)/(1−Rr+Rr·ep) = (1−Rr)/Dd is the relative change of the effective emissivity per relative change of ep.

Further, epb is the wafer's emissivity after a drift from ep, Sst is a target value of S, and epl = 1−Rr is the plate's emissivity. The theorems assume that ep, epb, Rr, Sst and epl are positive and that the denominators are nonzero.
-/

open Real

namespace EffectiveEmissivityAndDriftSensitivityOf

/-- The denominator Dd of the effective emissivity, minus the wafer's emissivity, equals (1−Rr)·(1−ep). -/
theorem denominator_minus_emissivity_factorises (ep Rr Dd : ℝ) (hep : 0 < ep) (hRr : 0 < Rr) (eDd : Dd = 1 - Rr * (1 - ep)) :
    Dd - ep = (1 - Rr) * (1 - ep) := by
  subst eDd
  ring

/-- The net emissivity (1−Rr)·ep/Dd equals 1/(1/ep + 1/(1−Rr) − 1), a form symmetric in the emissivities of wafer and plate. -/
theorem net_emissivity_eq_parallel_plate_form (ep Rr Dd : ℝ) (hep : 0 < ep) (hRr : 0 < Rr) (hne : Dd ≠ 0)
    (hne1 : 1 / ep + 1 / (1 - Rr) - 1 ≠ 0) (hne2 : 1 - Rr ≠ 0) (eDd : Dd = 1 - Rr * (1 - ep)) :
    (1 - Rr) * ep / Dd = 1 / (1 / ep + 1 / (1 - Rr) - 1) := by
  subst eDd
  grind

/-- One minus the product of the plate's reflectivity and the effective emissivity equals the sensitivity (1−Rr)/Dd. -/
theorem one_minus_reflectivity_mul_effective_emissivity_eq_sensitivity (ep Rr Dd : ℝ) (hep : 0 < ep) (hRr : 0 < Rr) (hne : Dd ≠ 0)
    (eDd : Dd = 1 - Rr * (1 - ep)) :
    1 - Rr * ep / Dd = (1 - Rr) / Dd := by
  subst eDd
  field_simp
  ring

/-- At fixed reflectivity, ep times the derivative of the logarithm of the effective emissivity with respect to ep equals (1−Rr)/(1−Rr+Rr·ep). -/
theorem log_derivative_of_effective_emissivity_in_wafer_emissivity (ep Rr : ℝ) (hep : 0 < ep) (hRr : 0 < Rr) (hne : 1 - Rr * (1 - ep) ≠ 0)
    (hne1 : 1 - Rr + Rr * ep ≠ 0) :
    ep * deriv (fun ep ↦ log (ep / (1 - Rr * (1 - ep)))) ep = (1 - Rr) / (1 - Rr + Rr * ep) := by
  have hder : HasDerivAt (fun ep ↦ log (ep / (1 - Rr * (1 - ep)))) _ ep :=
    ((hasDerivAt_id' _).fun_div ((((hasDerivAt_id' _).const_sub 1).const_mul Rr).const_sub 1) hne).log (by positivity)
  rw [hder.deriv]
  grind

/-- At fixed wafer emissivity, the derivative of the sensitivity S with respect to the plate's reflectivity is −ep/Dd². -/
theorem derivative_of_sensitivity_in_reflectivity (ep Rr Dd : ℝ) (hep : 0 < ep) (hRr : 0 < Rr) (hne : 1 - Rr + Rr * ep ≠ 0)
    (hne1 : Dd ^ 2 ≠ 0) (eDd : Dd = 1 - Rr * (1 - ep)) :
    deriv (fun Rr ↦ (1 - Rr) / (1 - Rr + Rr * ep)) Rr = (-ep) / Dd ^ 2 := by
  subst eDd
  have hder : HasDerivAt (fun Rr ↦ (1 - Rr) / (1 - Rr + Rr * ep)) _ Rr :=
    ((hasDerivAt_id' _).const_sub 1).fun_div (((hasDerivAt_id' _).const_sub 1).fun_add ((hasDerivAt_id' _).mul_const ep)) hne
  rw [hder.deriv]
  ring

/-- At fixed reflectivity, the derivative of the sensitivity S with respect to the wafer's emissivity is −Rr·(1−Rr)/Dd². -/
theorem derivative_of_sensitivity_in_wafer_emissivity (ep Rr Dd : ℝ) (hep : 0 < ep) (hRr : 0 < Rr) (hne : 1 - Rr + Rr * ep ≠ 0)
    (hne1 : Dd ^ 2 ≠ 0) (eDd : Dd = 1 - Rr * (1 - ep)) :
    deriv (fun ep ↦ (1 - Rr) / (1 - Rr + Rr * ep)) ep = (-Rr) * (1 - Rr) / Dd ^ 2 := by
  subst eDd
  have hder : HasDerivAt (fun ep ↦ (1 - Rr) / (1 - Rr + Rr * ep)) _ ep :=
    (hasDerivAt_const _ (1 - Rr)).fun_div (((hasDerivAt_id' _).const_mul Rr).const_add (1 - Rr)) hne
  rw [hder.deriv]
  ring

/-- When the wafer's emissivity drifts from ep to epb at fixed reflectivity, the relative change of the effective emissivity is exactly the relative drift (epb−ep)/ep times the sensitivity at the final emissivity epb. -/
theorem finite_relative_change_eq_final_sensitivity_mul_drift (ep epb Rr Dd : ℝ) (hep : 0 < ep) (hepb : 0 < epb) (hRr : 0 < Rr) (hne : ep / Dd ≠ 0)
    (hne1 : 1 - Rr * (1 - epb) ≠ 0) (hne2 : Dd ≠ 0) (hne3 : 1 - Rr + Rr * epb ≠ 0)
    (eDd : Dd = 1 - Rr * (1 - ep)) :
    epb / (1 - Rr * (1 - epb)) / (ep / Dd) - 1 = (1 - Rr) / (1 - Rr + Rr * epb) * (epb - ep) / ep := by
  subst eDd
  grind

/-- For a wafer of emissivity ep and a plate of reflectivity (1−Sst)/(1−Sst+Sst·ep), the sensitivity equals the target Sst. -/
theorem sensitivity_eq_target_at_design_reflectivity (ep Sst : ℝ) (hep : 0 < ep) (hSst : 0 < Sst)
    (hne : 1 - (1 - Sst) / (1 - Sst + Sst * ep) + (1 - Sst) / (1 - Sst + Sst * ep) * ep ≠ 0)
    (hne1 : 1 - Sst + Sst * ep ≠ 0) :
    (1 - (1 - Sst) / (1 - Sst + Sst * ep)) / (1 - (1 - Sst) / (1 - Sst + Sst * ep) + (1 - Sst) / (1 - Sst + Sst * ep) * ep) = Sst := by
  grind

/-- At fixed wafer emissivity, the plate's emissivity epl times the derivative of the logarithm of the effective emissivity with respect to epl equals the effective emissivity minus one. -/
theorem log_derivative_of_effective_emissivity_in_plate_emissivity (ep epl : ℝ) (hep : 0 < ep) (hepl : 0 < epl) (hne : 1 - (1 - epl) * (1 - ep) ≠ 0) :
    epl * deriv (fun epl ↦ log (ep / (1 - (1 - epl) * (1 - ep)))) epl = -(1 - ep / (1 - (1 - epl) * (1 - ep))) := by
  have hder : HasDerivAt (fun epl ↦ log (ep / (1 - (1 - epl) * (1 - ep)))) _ epl :=
    ((hasDerivAt_const _ ep).fun_div ((((hasDerivAt_id' _).const_sub 1).mul_const (1 - ep)).const_sub 1) hne).log (by positivity)
  rw [hder.deriv]
  field_simp
  ring

/-- The sensitivity (1−Rr)/Dd and the effective emissivity ep/Dd add up to one plus the net emissivity. -/
theorem sensitivity_add_effective_emissivity_eq_one_add_net_emissivity (ep Rr Dd : ℝ) (hep : 0 < ep) (hRr : 0 < Rr) (hne : Dd ≠ 0)
    (eDd : Dd = 1 - Rr * (1 - ep)) :
    (1 - Rr) / Dd + ep / Dd = 1 + (1 - Rr) * ep / Dd := by
  subst eDd
  field_simp
  ring

end EffectiveEmissivityAndDriftSensitivityOf
